import Mathlib

/-!
# Coexistence of dim and bright states in a silicon-controlled rectifier: two algebraic steps

In an isothermal model rectifier, the stored charge per area n, in units of u₀, has the assumed dimensionless rate φ = ep − n + 2v·n² − n³. Here ep is the dimensionless leakage and v = V/V₀ is the voltage in units of V₀. The symbol mq = 2v/3 is the mean of the three zeros of φ, so the quadratic coefficient is 3·mq.

A wall between the dim (low-charge) and bright (high-charge) states rests when the two lobes of φ have equal areas. This puts the middle zero at mq and gives the coexistence condition ep = mq − 2·mq³, taken as given here. Coexistence ends at the critical leakage ε_c = 1/(3√3), where mq = 1/√3. The symbol z is the relative excess of mq over that value: mq = (1 + z)/√3.
-/

open Real

namespace CoexistenceOfDimAndBrightStates

/-- For positive n, mq and ep, the rate ep − n + 3·mq·n² − n³ equals (ep − mq + 2·mq³) + (3·mq² − 1)(n − mq) − (n − mq)³, a cubic in n − mq with no quadratic term. -/
theorem charge_rate_expanded_about_mean_of_zeros (n mq ep : ℝ) (hn : 0 < n) (hmq : 0 < mq) (hep : 0 < ep) :
    ep - n + 3 * mq * n ^ 2 - n ^ 3 = ep - mq + 2 * mq ^ 3 + (3 * mq ^ 2 - 1) * (n - mq) - (n - mq) ^ 3 := by
  ring

/-- For mq = (1 + z)/√3 with z > 0, the coexistence leakage mq − 2·mq³ lies below the critical leakage ε_c = 1/(3√3) by the relative amount 1 − (mq − 2·mq³)/ε_c = 3z + 6z² + 2z³. -/
theorem relative_distance_from_critical_leakage_at_coexistence (z : ℝ) (hz : 0 < z) :
    1 - 3 * √3 * ((1 + z) / √3 - 2 * ((1 + z) / √3) ^ 3) = 3 * z + 6 * z ^ 2 + 2 * z ^ 3 := by
  field_simp
  rw [Real.sq_sqrt (by positivity)]
  ring

end CoexistenceOfDimAndBrightStates
